import Mathlib

/-!
# Viscous sintering of a glass with closed, evacuated pores

An empty spherical pore of radius r sits in a concentric shell of incompressible Newtonian glass with outer radius b, shear viscosity eta and surface tension gam. Inertia and gravity are neglected. An external pressure P acts at b, where there is no surface tension. At distance s from the centre the radial velocity is u = A/s², positive outward. The stress balance at the two surfaces gives A = −(2·gam/r + P)/(4·eta·(1/r³ − 1/b³)), and Av is this coefficient for P = 0. The relative density of the cell is rho = 1 − r³/b³, and K = 4·eta·rho/(3(1 − rho)) is its bulk viscosity. The normal stresses at s, with tension positive, are srr along the radius and stt across it; p is the uniform pressure in the glass.
-/

open Real

namespace ViscousSinteringOfAGlassWith

/-- The relative rate at which the cell loses volume, −3A/b³, equals the sum of the capillary term 2·gam/r and the external pressure P, divided by the bulk viscosity K. -/
theorem volume_loss_rate_eq_pressure_div_bulk_viscosity (r b eta gam P A rho K : ℝ) (hr : 0 < r) (hb : 0 < b) (heta : 0 < eta) (hgam : 0 < gam)
    (hP : 0 < P) (hne : 4 * eta * (1 / r ^ 3 - 1 / b ^ 3) ≠ 0) (hne1 : 3 * (1 - rho) ≠ 0)
    (hne2 : K ≠ 0) (eA : A = (-(2 * gam / r + P)) / (4 * eta * (1 / r ^ 3 - 1 / b ^ 3)))
    (erho : rho = 1 - r ^ 3 / b ^ 3) (eK : K = 4 * eta * rho / (3 * (1 - rho))) :
    (-3) * A / b ^ 3 = (2 * gam / r + P) / K := by
  subst eK erho eA
  field_simp
  ring

/-- Without external pressure, the radial velocity of the pore wall, Av/r², equals −gam/(2·eta·rho). -/
theorem pore_radius_rate_without_external_pressure (r b eta gam Av rho : ℝ) (hr : 0 < r) (hb : 0 < b) (heta : 0 < eta) (hgam : 0 < gam)
    (hne : 4 * eta * (1 / r ^ 3 - 1 / b ^ 3) ≠ 0) (hne1 : 2 * eta * rho ≠ 0)
    (eAv : Av = (-(2 * gam / r + 0)) / (4 * eta * (1 / r ^ 3 - 1 / b ^ 3)))
    (erho : rho = 1 - r ^ 3 / b ^ 3) :
    Av / r ^ 2 = (-gam) / (2 * eta * rho) := by
  subst erho eAv
  field_simp
  ring

/-- At distance s from the pore centre, the radial normal stress minus the tangential one equals three times the shear viscosity times the derivative of the radial velocity with respect to s. -/
theorem normal_stress_difference_eq_three_eta_mul_velocity_gradient (r b s eta gam P p srr A u stt : ℝ) (hr : 0 < r) (hb : 0 < b) (hs : 0 < s)
    (heta : 0 < eta) (hgam : 0 < gam) (hP : 0 < P) (hp : 0 < p)
    (hne : 4 * eta * (1 / r ^ 3 - 1 / b ^ 3) ≠ 0)
    (esrr : srr = (-p) + 2 * eta * deriv (fun s ↦ (-(2 * gam / r + P)) / (4 * eta * (1 / r ^ 3 - 1 / b ^ 3)) / s ^ 2) s)
    (eA : A = (-(2 * gam / r + P)) / (4 * eta * (1 / r ^ 3 - 1 / b ^ 3)))
    (eu : u = A / s ^ 2) (estt : stt = (-p) + 2 * eta * u / s) :
    srr - stt = 3 * eta * deriv (fun s ↦ (-(2 * gam / r + P)) / (4 * eta * (1 / r ^ 3 - 1 / b ^ 3)) / s ^ 2) s := by
  subst estt eu eA esrr
  have hder : HasDerivAt (fun s ↦ (-(2 * gam / r + P)) / (4 * eta * (1 / r ^ 3 - 1 / b ^ 3)) / s ^ 2) _ s :=
    (hasDerivAt_const _ ((-(2 * gam / r + P)) / (4 * eta * (1 / r ^ 3 - 1 / b ^ 3)))).fun_div ((hasDerivAt_id' _).fun_pow 2) (by positivity)
  rw [hder.deriv]
  field_simp
  ring

end ViscousSinteringOfAGlassWith
